import Mathlib

/-!
# Optimum trace width of a spiral inductor: ohmic and eddy-current loss

One turn of a planar spiral inductor is modelled as a straight, non-magnetic strip of width w, conductivity sg and thickness th (below both width and skin depth), carrying a quasistatic current at angular frequency om. The other turns produce a uniform, width-independent normal field, whose magnitude per unit coil current is bb. Neglecting the strip's own field, the resistance per unit length R is the ohmic part 1/(sg·th·w) plus the eddy-current (proximity) part sg·om²·bb²·th·w³/12.

The optimum width is w_opt = √(2/(sg·om·th·bb)). With u = w/w_opt and R_min the resistance at w_opt, R/R_min = 3/(4u) + u³/4. The dimensionless parameter λ = mus·sg·th·om·w/(4π), where mus is the vacuum permeability, measures the strength of the neglected self-field. Units are SI, and all parameters are positive. The theorems check algebra and calculus steps, taking these expressions as given.
-/

open Real

namespace OptimumTraceWidthOfASpiral

/-- At w_opt = √(2/(sg·om·th·bb)), the derivative of the proximity resistance with respect to the width equals minus that of the ohmic resistance. -/
theorem proximity_slope_cancels_ohmic_slope_at_optimum_width (sg om th bb : ℝ) (hsg : 0 < sg) (hom : 0 < om) (hth : 0 < th) (hbb : 0 < bb) :
    deriv (fun w ↦ sg * om ^ 2 * bb ^ 2 * th * w ^ 3 / 12) (√(2 / (sg * om * th * bb))) = -deriv (fun w ↦ 1 / (sg * th * w)) (√(2 / (sg * om * th * bb))) := by
  have hder1 : HasDerivAt (fun w ↦ sg * om ^ 2 * bb ^ 2 * th * w ^ 3 / 12) _ (√(2 / (sg * om * th * bb))) :=
    (((hasDerivAt_id' _).fun_pow 3).const_mul (sg * om ^ 2 * bb ^ 2 * th)).div_const 12
  have hder2 : HasDerivAt (fun w ↦ 1 / (sg * th * w)) _ (√(2 / (sg * om * th * bb))) :=
    (hasDerivAt_const _ 1).fun_div ((hasDerivAt_id' _).const_mul (sg * th)) (by positivity)
  rw [hder1.deriv, hder2.deriv]
  grind

/-- For every positive width ratio u, the relative excess resistance R/R_min − 1 = 3/(4u) + u³/4 − 1 equals (u − 1)²(u² + 2u + 3)/(4u). -/
theorem relative_excess_resistance_factorization (u : ℝ) (hu : 0 < u) :
    3 / (4 * u) + u ^ 3 / 4 - 1 = (u - 1) ^ 2 * (u ^ 2 + 2 * u + 3) / (4 * u) := by
  field_simp
  ring

/-- At the width w_opt, the self-field parameter λ = mus·sg·th·om·w/(4π) equals mus/(2π·bb·w_opt). -/
theorem self_field_parameter_at_optimum_width (sg om th bb mus : ℝ) (hsg : 0 < sg) (hom : 0 < om) (hth : 0 < th) (hbb : 0 < bb)
    (hmus : 0 < mus) :
    mus * sg * th * om * √(2 / (sg * om * th * bb)) / (4 * π) = mus / (2 * π * bb * √(2 / (sg * om * th * bb))) := by
  grind

end OptimumTraceWidthOfASpiral
